import Mathlib

/-!
# Sixth-order Landau energy of a cubic ferroelectric and the transverse curvature at the tetragonal–rhombohedral boundary

A uniformly polarised, stress-free crystal with a cubic parent phase is in zero field. Its Landau free energy in the polarisation components x, y, z is F4 to fourth order and F6 to sixth. The coefficients k1, k11, k12, k111, k112, k123 multiply the cubic-symmetric sums of terms like x², x⁴, x²y², x⁶, x⁴y², x²y²z², respectively. We write r2 = x²+y²+z², S4 = x²y²+y²z²+z²x², ds = k12−2·k11, bs = k112−3·k111 and cs = 3·k111−3·k112+k123.

FTs, FOs and FRs are F6 at the same polarisation magnitude p along [001] (tetragonal), [101] (orthorhombic) and [111] (rhombohedral). The tetragonal state's transverse curvature ∂²F6/∂x² at equilibrium is taken as 2(ds+bs·p²)p². To first order in ds and the sixth-order coefficients, p can be taken as the fourth-order equilibrium magnitude.

In angular_factor_as_weighted_sum_of_squares, x, y, z instead stand for the polarisation's squared direction cosines.
-/

open Real

namespace SixthOrderLandauEnergyOfA

/-- The sixth-order free energy equals the isotropic part k1·r2 + k11·r2² + k111·r2³ plus the direction-dependent terms (ds + bs·r2)·S4 and cs·x²y²z². -/
theorem free_energy_as_isotropic_plus_anisotropic_terms (x y z k1 k11 k12 k111 k112 k123 F4 F6 S4 bs cs ds r2 : ℝ)
    (eF4 : F4 = k1 * (x ^ 2 + y ^ 2 + z ^ 2) + k11 * (x ^ 4 + y ^ 4 + z ^ 4) + k12 * (x ^ 2 * y ^ 2 + y ^ 2 * z ^ 2 + z ^ 2 * x ^ 2))
    (eF6 : F6 = F4 + k111 * (x ^ 6 + y ^ 6 + z ^ 6) + k112 * (x ^ 4 * (y ^ 2 + z ^ 2) + y ^ 4 * (z ^ 2 + x ^ 2) + z ^ 4 * (x ^ 2 + y ^ 2)) + k123 * x ^ 2 * y ^ 2 * z ^ 2)
    (eS4 : S4 = x ^ 2 * y ^ 2 + y ^ 2 * z ^ 2 + z ^ 2 * x ^ 2) (ebs : bs = k112 - 3 * k111)
    (ecs : cs = 3 * k111 - 3 * k112 + k123) (eds : ds = k12 - 2 * k11)
    (er2 : r2 = x ^ 2 + y ^ 2 + z ^ 2) :
    F6 = k1 * r2 + k11 * r2 ^ 2 + k111 * r2 ^ 3 + (ds + bs * r2) * S4 + cs * x ^ 2 * y ^ 2 * z ^ 2 := by
  subst er2 eds ecs ebs eS4 eF6 eF4
  ring

/-- At the same polarisation magnitude p > 0, the rhombohedral free energy minus the tetragonal one is (ds + bs·p²)p⁴/3 + cs·p⁶/27. -/
theorem rhombohedral_minus_tetragonal_energy (k1 k11 k12 k111 k112 k123 p FRs FTs bs cs ds : ℝ) (hp : 0 < p)
    (eFRs : FRs = k1 * ((p / √3) ^ 2 + (p / √3) ^ 2 + (p / √3) ^ 2) + k11 * ((p / √3) ^ 4 + (p / √3) ^ 4 + (p / √3) ^ 4) + k12 * ((p / √3) ^ 2 * (p / √3) ^ 2 + (p / √3) ^ 2 * (p / √3) ^ 2 + (p / √3) ^ 2 * (p / √3) ^ 2) + k111 * ((p / √3) ^ 6 + (p / √3) ^ 6 + (p / √3) ^ 6) + k112 * ((p / √3) ^ 4 * ((p / √3) ^ 2 + (p / √3) ^ 2) + (p / √3) ^ 4 * ((p / √3) ^ 2 + (p / √3) ^ 2) + (p / √3) ^ 4 * ((p / √3) ^ 2 + (p / √3) ^ 2)) + k123 * (p / √3) ^ 2 * (p / √3) ^ 2 * (p / √3) ^ 2)
    (eFTs : FTs = k1 * (0 ^ 2 + 0 ^ 2 + p ^ 2) + k11 * (0 ^ 4 + 0 ^ 4 + p ^ 4) + k12 * (0 ^ 2 * 0 ^ 2 + 0 ^ 2 * p ^ 2 + p ^ 2 * 0 ^ 2) + k111 * (0 ^ 6 + 0 ^ 6 + p ^ 6) + k112 * (0 ^ 4 * (0 ^ 2 + p ^ 2) + 0 ^ 4 * (p ^ 2 + 0 ^ 2) + p ^ 4 * (0 ^ 2 + 0 ^ 2)) + k123 * 0 ^ 2 * 0 ^ 2 * p ^ 2)
    (ebs : bs = k112 - 3 * k111) (ecs : cs = 3 * k111 - 3 * k112 + k123)
    (eds : ds = k12 - 2 * k11) :
    FRs - FTs = (ds + bs * p ^ 2) * p ^ 4 / 3 + cs * p ^ 6 / 27 := by
  subst eds ecs ebs eFTs eFRs
  grind

/-- With ds set to −(bs + cs/9)p², the first-order tetragonal–rhombohedral boundary value, the expression 2(ds + bs·p²)p² for the transverse curvature equals −2·cs·p⁴/9. -/
theorem transverse_curvature_at_first_order_boundary (k111 k112 k123 p bs cs : ℝ) (hp : 0 < p) (ebs : bs = k112 - 3 * k111)
    (ecs : cs = 3 * k111 - 3 * k112 + k123) :
    2 * ((-(bs + cs / 9)) * p ^ 2 + (k112 - 3 * k111) * p ^ 2) * p ^ 2 = (-2) * cs * p ^ 4 / 9 := by
  subst ecs ebs
  ring

/-- For any real x, y, z, (x + y + z)(xy + yz + zx) − 9xyz equals x(y − z)² + y(z − x)² + z(x − y)². For squared direction cosines, which sum to 1, the left side is the angular factor xy + yz + zx − 9xyz of the energy at the tetragonal–rhombohedral boundary. -/
theorem angular_factor_as_weighted_sum_of_squares (x y z : ℝ) :
    (x + y + z) * (x * y + y * z + z * x) - 9 * x * y * z = x * (y - z) ^ 2 + y * (z - x) ^ 2 + z * (x - y) ^ 2 := by
  ring

/-- At the same polarisation magnitude p > 0, the orthorhombic free energy minus the tetragonal one is (ds + bs·p²)p⁴/4. -/
theorem orthorhombic_minus_tetragonal_energy (k1 k11 k12 k111 k112 k123 p FOs FTs bs ds : ℝ) (hp : 0 < p)
    (eFOs : FOs = k1 * ((p / √2) ^ 2 + 0 ^ 2 + (p / √2) ^ 2) + k11 * ((p / √2) ^ 4 + 0 ^ 4 + (p / √2) ^ 4) + k12 * ((p / √2) ^ 2 * 0 ^ 2 + 0 ^ 2 * (p / √2) ^ 2 + (p / √2) ^ 2 * (p / √2) ^ 2) + k111 * ((p / √2) ^ 6 + 0 ^ 6 + (p / √2) ^ 6) + k112 * ((p / √2) ^ 4 * (0 ^ 2 + (p / √2) ^ 2) + 0 ^ 4 * ((p / √2) ^ 2 + (p / √2) ^ 2) + (p / √2) ^ 4 * ((p / √2) ^ 2 + 0 ^ 2)) + k123 * (p / √2) ^ 2 * 0 ^ 2 * (p / √2) ^ 2)
    (eFTs : FTs = k1 * (0 ^ 2 + 0 ^ 2 + p ^ 2) + k11 * (0 ^ 4 + 0 ^ 4 + p ^ 4) + k12 * (0 ^ 2 * 0 ^ 2 + 0 ^ 2 * p ^ 2 + p ^ 2 * 0 ^ 2) + k111 * (0 ^ 6 + 0 ^ 6 + p ^ 6) + k112 * (0 ^ 4 * (0 ^ 2 + p ^ 2) + 0 ^ 4 * (p ^ 2 + 0 ^ 2) + p ^ 4 * (0 ^ 2 + 0 ^ 2)) + k123 * 0 ^ 2 * 0 ^ 2 * p ^ 2)
    (ebs : bs = k112 - 3 * k111) (eds : ds = k12 - 2 * k11) :
    FOs - FTs = (ds + bs * p ^ 2) * p ^ 4 / 4 := by
  subst eds ebs eFTs eFOs
  grind

end SixthOrderLandauEnergyOfA
